import Mathlib

/-!
# Velocity saturation in a field-effect transistor: charge margin and differential conductance

An n-channel transistor carries a drift current at drain–source voltage x > 0. The gate voltage, measured from the midpoint of the source and drain potentials, exceeds the constant threshold voltage by uu. The voltage v0 is the critical field times the channel length, and g is the conductance at x = 0.

Two current models are used. In the first, the local drift law has the saturation factor 1/(1 + |field|/critical field), and the current is g·x/(1 + x/v0). A finite channel field then requires the mobile charge per area, divided by the gate capacitance per area, to exceed uu·x/(v0 + x) everywhere. At the drain end this quotient is smallest and equals uu − x/2. The second, smooth model takes the current as g·x/√(1 + (x/v0)²).
-/

open Real

namespace VelocitySaturationInAFieldEffect

/-- In the first model, the drain-end charge per area divided by the gate capacitance per area, uu − x/2, exceeds the bound uu·x/(v0 + x) by (2·uu·v0 − x·(v0 + x)) / (2·(v0 + x)). -/
theorem drain_charge_margin_eq (v0 x uu : ℝ) (hv0 : 0 < v0) (hx : 0 < x) (huu : 0 < uu) :
    uu - x / 2 - uu * x / (v0 + x) = (2 * uu * v0 - x * (v0 + x)) / (2 * (v0 + x)) := by
  field_simp
  ring

/-- In the smooth model, the derivative of the current with respect to the drain–source voltage is g/(1 + (x/v0)²)^(3/2) at every positive voltage x. -/
theorem deriv_smooth_current_eq (g v0 x : ℝ) (hg : 0 < g) (hv0 : 0 < v0) (hx : 0 < x) :
    deriv (fun x ↦ g * x / √(1 + (x / v0) ^ 2)) x = g / (√(1 + (x / v0) ^ 2)) ^ 3 := by
  have hder : HasDerivAt (fun x ↦ g * x / √(1 + (x / v0) ^ 2)) _ x :=
    ((hasDerivAt_id' _).const_mul g).fun_div (((((hasDerivAt_id' _).div_const v0).fun_pow 2).const_add 1).sqrt (by positivity)) (by positivity)
  rw [hder.deriv]
  grind

end VelocitySaturationInAFieldEffect
